import Mathlib

/-!
# Back-bond angle and s fraction of a dangling-bond hybrid

A silicon atom at the (111)Si/SiO₂ interface has three equivalent back bonds and one dangling hybrid along the threefold axis, which holds an unpaired electron. The atom's four hybrids are real, orthonormal and built from one s and three p orbitals; the back hybrids point along the bonds. The dangling hybrid is a·s + √(1 − a²)·p_z, so a is its s coefficient and w = a² its s fraction. The angle between two back bonds is φ, with cosw = cos φ; the angle between the dangling hybrid and a back bond is θ. The s and p populations of the unpaired electron on the atom are u and v, which gives the s fraction as u/(u + v). N is the number of equivalent atoms over which the same total population may be equally shared.
-/

open Real

namespace BackBondAngleAndSFraction

/-- Putting cos²θ = a²/(2 + a²) into the threefold-symmetry relation cos φ = (3 cos²θ − 1)/2 gives cos φ = −(1 − a²)/(2 + a²). -/
theorem back_bond_cosine_from_dangling_hybrid_angle (a : ℝ) (ha : 0 < a) :
    (3 * a ^ 2 / (2 + a ^ 2) - 1) / 2 = (-(1 - a ^ 2)) / (2 + a ^ 2) := by
  field_simp
  ring

/-- If the back-bond angle satisfies cos φ = −(1 − w)/(2 + w), then the s fraction is recovered from it as w = (1 + 2 cos φ)/(1 − cos φ). -/
theorem s_fraction_from_back_bond_cosine (w cosw : ℝ) (hw : 0 < w) (hne : 1 - cosw ≠ 0) (ecosw : cosw = (-(1 - w)) / (2 + w)) :
    (1 + 2 * cosw) / (1 - cosw) = w := by
  subst ecosw
  field_simp
  ring

/-- The derivative of the s fraction u/(u + v) with respect to the s population u at fixed v, multiplied by u, equals uv/(u + v)². -/
theorem s_fraction_sensitivity_to_s_population (u v : ℝ) (hu : 0 < u) (hv : 0 < v) :
    u * deriv (fun u ↦ u / (u + v)) u = u * v / (u + v) ^ 2 := by
  have hder : HasDerivAt (fun u ↦ u / (u + v)) _ u :=
    (hasDerivAt_id' _).fun_div ((hasDerivAt_id' _).add_const v) (by positivity)
  rw [hder.deriv]
  ring

/-- The derivative of the s fraction u/(u + v) with respect to the p population v at fixed u, multiplied by v, equals −uv/(u + v)². -/
theorem s_fraction_sensitivity_to_p_population (u v : ℝ) (hu : 0 < u) (hv : 0 < v) :
    v * deriv (fun v ↦ u / (u + v)) v = (-u) * v / (u + v) ^ 2 := by
  have hder : HasDerivAt (fun v ↦ u / (u + v)) _ v :=
    (hasDerivAt_const _ u).fun_div ((hasDerivAt_id' _).const_add u) (by positivity)
  rw [hder.deriv]
  ring

/-- Dividing both the s and the p population by N leaves the s fraction u/(u + v) unchanged. -/
theorem s_fraction_unchanged_by_equal_sharing (u v N : ℝ) (hu : 0 < u) (hv : 0 < v) (hN : 0 < N) :
    u / N / (u / N + v / N) = u / (u + v) := by
  field_simp

end BackBondAngleAndSFraction
